import Mathlib

/-!
# Closed-shell charge transfer: Kohn–Sham transition energy and the required kernel matrix element

A closed-shell donor and acceptor, with net charges qd and qa, lie a distance d apart (atomic units; remainders vanishing faster than 1/d are dropped). ion is the donor's ionisation energy, aff the acceptor's electron affinity, disc the acceptor's derivative discontinuity. The isolated Kohn–Sham levels, −ion (donor) and −aff−disc (acceptor), each shift in the other fragment's field; the step st is the acceptor's exchange-correlation potential offset minus the donor's. The response is restricted to the donor-to-acceptor transition, of Kohn–Sham energy ws and transition density ρ. At frequency w, its coefficient of ρ(r)ρ(r′) is λs = 2[1/(w−ws) − 1/(w+ws)]. The Dyson equation gives the interacting coefficient λs/(1−Kq·λs), where Kq is the matrix element of the Hartree plus exchange-correlation kernel over ρ. dl is the charge-transfer energy minus ws. aa and bb are the values at one point of normalised exponential functions on donor and acceptor, with overlap t.
-/

open Real

namespace ClosedShellChargeTransferKohnSham

/-- The acceptor level, shifted by −qd/d and by the step, minus the donor level, shifted by −qa/d, equals ion − aff − disc + st + (qa − qd)/d. -/
theorem kohn_sham_transition_energy (d qd qa ion aff disc st : ℝ) (hd : 0 < d) :
    (-aff) - disc - qd / d + st - ((-ion) - qa / d) = ion - aff - disc + st + (qa - qd) / d := by
  ring

/-- The charge-transfer energy, which is ion − aff plus the change in the fragments' Coulomb interaction, minus the Kohn–Sham transition energy equals disc − st − 1/d. The net charges cancel. -/
theorem charge_transfer_minus_kohn_sham_energy (d qd qa ion aff disc st : ℝ) (hd : 0 < d) :
    ion - aff + ((qd + 1) * (qa - 1) - qd * qa) / d - ((-aff) - disc - qd / d + st - ((-ion) - qa / d)) = disc - st - 1 / d := by
  ring

/-- For positive w, ws and Kq and nonzero denominators, the interacting response coefficient λs/(1 − Kq·λs) equals 4·ws/(w² − ws² − 4·ws·Kq). -/
theorem single_transition_dyson_response (w ws Kq : ℝ) (hw : 0 < w) (hws : 0 < ws) (hKq : 0 < Kq)
    (hne : 1 - Kq * 2 * (1 / (w - ws) - 1 / (w + ws)) ≠ 0) (hne1 : w - ws ≠ 0)
    (hne2 : w ^ 2 - ws ^ 2 - 4 * ws * Kq ≠ 0) :
    2 * (1 / (w - ws) - 1 / (w + ws)) / (1 - Kq * 2 * (1 / (w - ws) - 1 / (w + ws))) = 4 * ws / (w ^ 2 - ws ^ 2 - 4 * ws * Kq) := by
  field_simp
  ring

/-- With λs replaced by its Tamm–Dancoff form 2/(w − ws), the interacting response coefficient equals 2/(w − ws − 2·Kq), for positive w, ws and Kq and nonzero denominators. -/
theorem tamm_dancoff_dyson_response (w ws Kq : ℝ) (hw : 0 < w) (hws : 0 < ws) (hKq : 0 < Kq)
    (hne : 1 - Kq * 2 / (w - ws) ≠ 0) (hne1 : w - ws ≠ 0) (hne2 : w - ws - 2 * Kq ≠ 0) :
    2 / (w - ws) / (1 - Kq * 2 / (w - ws)) = 2 / (w - ws - 2 * Kq) := by
  field_simp

/-- For positive ws and dl, twice the matrix element ((ws + dl)² − ws²)/(4·ws) required for a pole at the charge-transfer energy ws + dl equals dl + dl²/(2·ws). -/
theorem twice_required_kernel_element_expanded (ws dl : ℝ) (hws : 0 < ws) (hdl : 0 < dl) :
    2 * ((ws + dl) ^ 2 - ws ^ 2) / (4 * ws) = dl + dl ^ 2 / (2 * ws) := by
  field_simp
  ring

/-- For positive ws and dl, twice the required matrix element, dl + dl²/(2·ws), equals dl times the sum of the charge-transfer and Kohn–Sham transition energies, divided by 2·ws. -/
theorem twice_required_kernel_element_factored (ws dl : ℝ) (hws : 0 < ws) (hdl : 0 < dl) :
    dl + dl ^ 2 / (2 * ws) = dl * (ws + dl + ws) / (2 * ws) := by
  field_simp
  ring

/-- For positive aa and bb and overlap 0 < t < 1, the product of the model donor and acceptor orbitals ½[(aa + bb)/√(1 + t) ± (aa − bb)/√(1 − t)] equals (aa·bb − t·(aa² + bb²)/2)/(1 − t²). -/
theorem model_orbital_transition_density (aa bb t : ℝ) (haa : 0 < aa) (hbb : 0 < bb) (ht : 0 < t) (hne : √(1 - t) ≠ 0)
    (hne1 : 1 - t ^ 2 ≠ 0) :
    ((aa + bb) / √(1 + t) + (aa - bb) / √(1 - t)) * ((aa + bb) / √(1 + t) - (aa - bb) / √(1 - t)) / 4 = (aa * bb - t * (aa ^ 2 + bb ^ 2) / 2) / (1 - t ^ 2) := by
  grind

end ClosedShellChargeTransferKohnSham
